import Mathlib

/-!
# Pressure and Temperature in Solid-Phase Epitaxial Regrowth of Silicon

A planar crystallization front moves into amorphous silicon on a crystalline (100) substrate, at absolute temperature T and hydrostatic pressure P. The front advances by thermally activated events of one kind, and reverse events are neglected. Its velocity is v = A exp[−(En + P w)/(q T)], with A independent of T and P. Here q is Boltzmann's constant, En is the activation enthalpy per event at zero pressure, and w is the activation volume per event, the volume of the system in the activated state minus that in the initial state. T0 is the temperature at which a line of constant velocity starts at P = 0. In the last theorem the activation volume depends on temperature as w (1 + r T), with constant w and r, and Vt is its value at T.
-/

open Real

namespace PressureAndTemperatureInSolidPhase

/-- At constant pressure, q T² times the temperature derivative of the velocity exponent −(En + P w)/(q T) equals En + P w, the activation enthalpy under pressure. -/
theorem activation_enthalpy_from_temperature_derivative (T P En q w : ℝ) (hT : 0 < T) (hP : 0 < P) (hEn : 0 < En) (hq : 0 < q) :
    q * T ^ 2 * deriv (fun T ↦ (-(En + P * w)) / (q * T)) T = En + P * w := by
  have hder : HasDerivAt (fun T ↦ (-(En + P * w)) / (q * T)) _ T :=
    (hasDerivAt_const _ (-(En + P * w))).fun_div ((hasDerivAt_id' _).const_mul q) (by positivity)
  rw [hder.deriv]
  field_simp
  ring

/-- Minus the pressure derivative of the velocity exponent, divided by its temperature derivative, equals T w/(En + P w). This ratio is the slope dT/dP at constant velocity. -/
theorem constant_velocity_slope_from_partial_derivatives (T P En q w : ℝ) (hT : 0 < T) (hP : 0 < P) (hEn : 0 < En) (hq : 0 < q)
    (hne : deriv (fun T ↦ (-(En + P * w)) / (q * T)) T ≠ 0) (hne1 : En + P * w ≠ 0) :
    (-deriv (fun P ↦ (-(En + P * w)) / (q * T)) P) / deriv (fun T ↦ (-(En + P * w)) / (q * T)) T = T * w / (En + P * w) := by
  have hder1 : HasDerivAt (fun P ↦ (-(En + P * w)) / (q * T)) _ P :=
    (((hasDerivAt_id' _).mul_const w).const_add En).fun_neg.div_const (q * T)
  have hder2 : HasDerivAt (fun T ↦ (-(En + P * w)) / (q * T)) _ T :=
    (hasDerivAt_const _ (-(En + P * w))).fun_div ((hasDerivAt_id' _).const_mul q) (by positivity)
  rw [hder1.deriv, hder2.deriv]
  field_simp
  ring

/-- The straight line T(P) = T0 (1 + P w/En) satisfies the slope equation dT/dP = T w/(En + P w) for constant velocity. -/
theorem straight_line_satisfies_constant_velocity_slope (P En T0 w : ℝ) (hP : 0 < P) (hEn : 0 < En) (hT0 : 0 < T0) (hne : En + P * w ≠ 0) :
    deriv (fun P ↦ T0 * (1 + P * w / En)) P = T0 * (1 + P * w / En) * w / (En + P * w) := by
  have hder : HasDerivAt (fun P ↦ T0 * (1 + P * w / En)) _ P :=
    ((((hasDerivAt_id' _).mul_const w).div_const En).const_add 1).const_mul T0
  rw [hder.deriv]
  grind

/-- For an activation volume linear in temperature, q T² times the temperature derivative of the velocity exponent at constant pressure equals En plus P times the difference between Vt and T times the temperature derivative of the activation volume. -/
theorem activation_enthalpy_for_volume_linear_in_temperature (T P En q r w Vt : ℝ) (hT : 0 < T) (hP : 0 < P) (hEn : 0 < En) (hq : 0 < q) (hr : 0 < r)
    (eVt : Vt = w * (1 + r * T)) :
    q * T ^ 2 * deriv (fun T ↦ (-(En + P * (w * (1 + r * T)))) / (q * T)) T = En + P * (Vt - T * deriv (fun T ↦ w * (1 + r * T)) T) := by
  subst eVt
  have hder1 : HasDerivAt (fun T ↦ (-(En + P * (w * (1 + r * T)))) / (q * T)) _ T :=
    ((((((hasDerivAt_id' _).const_mul r).const_add 1).const_mul w).const_mul P).const_add En).fun_neg.fun_div ((hasDerivAt_id' _).const_mul q) (by positivity)
  have hder2 : HasDerivAt (fun T ↦ w * (1 + r * T)) _ T :=
    (((hasDerivAt_id' _).const_mul r).const_add 1).const_mul w
  rw [hder1.deriv, hder2.deriv]
  field_simp
  ring

end PressureAndTemperatureInSolidPhase
